import Mathlib

/-!
# Wronskian identities for the radial Dirac equations

Two states, a and b, with the same quantum number κ obey the radial Dirac equations in a local potential V(r), in Hartree atomic units:

G′ = −κG/r + 2MF/α, F′ = κF/r − α(ε − V)G, with M = 1 + α²(ε − V)/2.

At a radius rr, ga and gb are the large components G, and fa and fb the small components F (both multiplied by r). The numbers dga, dgb, dfa, dfb stand for their derivatives with respect to r and are given by these equations as hypotheses. The energies ε, without rest energy, are ea and eb; Ma and Mb are the corresponding factors M; v is V at rr, al is the fine-structure constant α, and kk is κ. Components, energies, v, al, kk and rr are assumed positive.
-/

open Real

namespace WronskianIdentitiesForTheRadialDirac

/-- By the radial equations, the product-rule expression for the derivative of the Wronskian ga·fb − fa·gb equals α times the energy difference ea − eb times the overlap density ga·gb + fa·fb. -/
theorem dirac_wronskian_derivative_eq_energy_difference_mul_overlap_density (ga fa gb fb ea eb v al kk rr dfa dfb Ma dga Mb dgb : ℝ) (hga : 0 < ga) (hfa : 0 < fa)
    (hgb : 0 < gb) (hfb : 0 < fb) (hea : 0 < ea) (heb : 0 < eb) (hv : 0 < v) (hal : 0 < al)
    (hkk : 0 < kk) (hrr : 0 < rr) (edfa : dfa = kk * fa / rr - al * (ea - v) * ga)
    (edfb : dfb = kk * fb / rr - al * (eb - v) * gb) (eMa : Ma = 1 + al ^ 2 * (ea - v) / 2)
    (edga : dga = (-kk) * ga / rr + 2 * Ma * fa / al) (eMb : Mb = 1 + al ^ 2 * (eb - v) / 2)
    (edgb : dgb = (-kk) * gb / rr + 2 * Mb * fb / al) :
    dga * fb + ga * dfb - dfa * gb - fa * dgb = al * (ea - eb) * (ga * gb + fa * fb) := by
  subst edgb eMb edga eMa edfb edfa
  field_simp
  ring

/-- Half the Wronskian of the large components, (ga·dgb − dga·gb)/2, equals the mean of Ma and Mb times (ga·fb − fa·gb)/α, minus α(ea − eb)(ga·fb + fa·gb)/4. -/
theorem large_component_wronskian_in_terms_of_dirac_wronskian (ga fa gb fb ea eb v al kk rr Ma Mb dga dgb : ℝ) (hga : 0 < ga) (hfa : 0 < fa)
    (hgb : 0 < gb) (hfb : 0 < fb) (hea : 0 < ea) (heb : 0 < eb) (hv : 0 < v) (hal : 0 < al)
    (hkk : 0 < kk) (hrr : 0 < rr) (eMa : Ma = 1 + al ^ 2 * (ea - v) / 2)
    (eMb : Mb = 1 + al ^ 2 * (eb - v) / 2) (edga : dga = (-kk) * ga / rr + 2 * Ma * fa / al)
    (edgb : dgb = (-kk) * gb / rr + 2 * Mb * fb / al) :
    (ga * dgb - dga * gb) / 2 = (Ma + Mb) / 2 * (ga * fb - fa * gb) / al - (ea - eb) * al * (ga * fb + fa * gb) / 4 := by
  subst edgb edga eMb eMa
  field_simp
  ring

end WronskianIdentitiesForTheRadialDirac
